import Mathlib

/-!
# Saddle position and high-barrier rates for isomerisation with a slow solvent coordinate

A solute coordinate x and a solvent coordinate y diffuse with coefficients Dx, Dy (ep = Dy/Dx) in the potential V = (1−x²)² + 2g(y−x)², in units of the molar barrier Eb; g is the coupling and b = Eb/RT. A bias 4·sb·(1−sb²)·y, with 3sb² < 1−g, moves the saddle to (sb, ysad). The solute and solvent relaxation times are tx = 1/(4b·Dx) and ty = 1/(4gb·Dy).

Two unbiased high-barrier rates are taken as given: Langer's rate KL·Dx, where mu/tx is the growth rate of the saddle's unstable mode, and, for 1/4 < g < 1, the rate KF·Dy of diffusion over the solvent free-energy barrier, with effective height Eeff = g(2−g)Eb.

With w = 1/T, en = Eeff/R and the assumed law ty ∝ exp(Bs/(T−Tz)), where Bs and Tz are constant temperatures, ln(KF·Dy) equals (ln w)/2 − en·w − Bs/(1/w−Tz) plus a constant.
-/

open Real

namespace SaddlePositionAndHighBarrierRates

/-- The potential is the sum of its profile at y = 0, namely 1 − 2(1−g)x² + x⁴, the bilinear coupling −4gxy and the solvent term 2gy². -/
theorem potential_splits_into_frozen_solvent_profile_and_solvent_terms (x y g V : ℝ) (hg : 0 < g) (eV : V = (1 - x ^ 2) ^ 2 + 2 * g * (y - x) ^ 2) :
    V = 1 - 2 * (1 - g) * x ^ 2 + x ^ 4 - 4 * g * x * y + 2 * g * y ^ 2 := by
  subst eV
  ring

/-- On the line x = sb, the derivative of the biased potential with respect to y vanishes at ysad = −sb(1−g−sb²)/g. -/
theorem biased_potential_stationary_in_solvent_coordinate_at_saddle (g sb ysad : ℝ) (hg : 0 < g) (hsb : 0 < sb) (eysad : ysad = (-sb) * (1 - g - sb ^ 2) / g) :
    1 + deriv (fun y ↦ (1 - sb ^ 2) ^ 2 + 2 * g * (y - sb) ^ 2 + 4 * sb * (1 - sb ^ 2) * y) ysad = 1 := by
  subst eysad
  have hder : HasDerivAt (fun y ↦ (1 - sb ^ 2) ^ 2 + 2 * g * (y - sb) ^ 2 + 4 * sb * (1 - sb ^ 2) * y) _ ((-sb) * (1 - g - sb ^ 2) / g) :=
    (((((hasDerivAt_id' _).sub_const sb).fun_pow 2).const_mul (2 * g)).const_add ((1 - sb ^ 2) ^ 2)).fun_add ((hasDerivAt_id' _).const_mul (4 * sb * (1 - sb ^ 2)))
  rw [hder.deriv]
  grind

/-- The biased potential at the origin minus its value at (sb, ysad) is sb²[2(1−sb²)²/g − 2 + 3sb²], in units of Eb. -/
theorem height_of_origin_relative_to_biased_saddle (g sb ysad : ℝ) (hg : 0 < g) (hsb : 0 < sb) (eysad : ysad = (-sb) * (1 - g - sb ^ 2) / g) :
    (1 - 0 ^ 2) ^ 2 + 2 * g * (0 - 0) ^ 2 + 4 * sb * (1 - sb ^ 2) * 0 - ((1 - sb ^ 2) ^ 2 + 2 * g * (ysad - sb) ^ 2 + 4 * sb * (1 - sb ^ 2) * ysad) = sb ^ 2 * (2 * (1 - sb ^ 2) ^ 2 / g - 2 + 3 * sb ^ 2) := by
  subst eysad
  field_simp
  ring

/-- With KL = (2√2/π)·b·mu·exp(−b) and Dx = 1/(4b·tx), Langer's rate KL·Dx equals mu·exp(−b)/(√2·π·tx). -/
theorem langer_rate_in_terms_of_solute_time (b ep tx g mu KL : ℝ) (hb : 0 < b) (hep : 0 < ep) (htx : 0 < tx) (hg : 0 < g)
    (emu : mu = (1 - g - ep * g + √((1 - g - ep * g) ^ 2 + 4 * ep * g)) / 2)
    (eKL : KL = 2 * √2 / π * b * mu * exp (-b)) :
    KL / (4 * b * tx) = mu * exp (-b) / (√2 * π * tx) := by
  subst eKL emu
  field_simp
  rw [Real.sq_sqrt (by positivity)]
  ring

/-- With the high-barrier form KF = 4(2gb/π)^(3/2)·exp(−g(2−g)b) and Dy = 1/(4gb·ty), the rate KF·Dy equals (2/(π·ty))·√(2gb/π)·exp(−g(2−g)b). -/
theorem solvent_diffusion_rate_in_terms_of_solvent_time (b ty g KF : ℝ) (hb : 0 < b) (hty : 0 < ty) (hg : 0 < g)
    (eKF : KF = 4 * (√(2 * g * b / π)) ^ 3 * exp ((-g) * (2 - g) * b)) :
    KF / (4 * g * b * ty) = 2 / (π * ty) * √(2 * g * b / π) * exp ((-g) * (2 - g) * b) := by
  subst eKF
  grind

/-- For T ≠ Tz, minus the derivative of (ln w)/2 − en·w − Bs/(1/w−Tz) with respect to the inverse temperature w equals en − T/2 + Bs·T²/(T−Tz)², where T = 1/w. This is the Arrhenius activation energy of the rate KF·Dy, divided by R. -/
theorem activation_energy_of_solvent_diffusion_rate (w en Bs Tz : ℝ) (hw : 0 < w) (hen : 0 < en) (hBs : 0 < Bs) (hTz : 0 < Tz)
    (hne : 1 / w - Tz ≠ 0) (hne1 : (1 / w - Tz) ^ 2 ≠ 0) :
    -deriv (fun w ↦ log w / 2 - en * w - Bs / (1 / w - Tz)) w = en - 1 / (2 * w) + Bs / w ^ 2 / (1 / w - Tz) ^ 2 := by
  have hder : HasDerivAt (fun w ↦ log w / 2 - en * w - Bs / (1 / w - Tz)) _ w :=
    ((((hasDerivAt_id' _).log (by positivity)).div_const 2).fun_sub ((hasDerivAt_id' _).const_mul en)).fun_sub ((hasDerivAt_const _ Bs).fun_div (((hasDerivAt_const _ 1).fun_div (hasDerivAt_id' _) (by positivity)).sub_const Tz) hne)
  rw [hder.deriv]
  ring

end SaddlePositionAndHighBarrierRates
